import Mathlib

/-!
# Sample allocation for extrapolating oxide breakdown life from two stress fields

Identical SiO₂ capacitors are stressed until breakdown, each at one of two constant oxide fields x_L < x_H. The breakdown times are independent. The natural logarithm of a single capacitor's breakdown time, its log life, has a mean linear in the field and a standard deviation s that is the same at both fields. The mean log life at a use field x_U < x_L is estimated without bias by a weighted sum of the measured log lives.

c1, c2 and c3 are the weights, taken as positive, of three capacitors that form the whole group at x_L. A = x_H − x_U and B = x_L − x_U are the extrapolation distances, and f is the fraction of all N capacitors that is stressed at x_L. With equal weights within each group, the variance of the estimate is s²/(N(A − B)²) times the variance factor A²/f + B²/(1 − f).
-/

open Real

namespace SampleAllocationForExtrapolatingOxideBreakdown

/-- For three capacitors with positive weights at the lower stress field, the sum of the squared deviations of the weights from their mean equals the sum of the squared weights minus one third of the square of their sum. -/
theorem sum_sq_deviations_of_three_weights (c1 c2 c3 : ℝ) (hc1 : 0 < c1) (hc2 : 0 < c2) (hc3 : 0 < c3) :
    (c1 - (c1 + c2 + c3) / 3) ^ 2 + (c2 - (c1 + c2 + c3) / 3) ^ 2 + (c3 - (c1 + c2 + c3) / 3) ^ 2 = c1 ^ 2 + c2 ^ 2 + c3 ^ 2 - (c1 + c2 + c3) ^ 2 / 3 := by
  ring

/-- The variance factor minus the square of the sum of the two extrapolation distances equals (A(1 − f) − B f)² divided by f(1 − f). -/
theorem variance_factor_sub_sq_sum_distances (f A B : ℝ) (hf : 0 < f) (hA : 0 < A) (hB : 0 < B) (hne : 1 - f ≠ 0)
    (hne1 : f * (1 - f) ≠ 0) :
    A ^ 2 / f + B ^ 2 / (1 - f) - (A + B) ^ 2 = (A * (1 - f) - B * f) ^ 2 / (f * (1 - f)) := by
  field_simp
  ring

/-- The variance factor equals (A + B)² times one plus a relative excess. This excess is the squared difference between the fraction f at the lower stress field and A/(A + B), divided by f(1 − f). -/
theorem variance_factor_eq_in_terms_of_fraction_offset (f A B : ℝ) (hf : 0 < f) (hA : 0 < A) (hB : 0 < B) (hne : 1 - f ≠ 0)
    (hne1 : f * (1 - f) ≠ 0) :
    A ^ 2 / f + B ^ 2 / (1 - f) = (A + B) ^ 2 * (1 + (f - A / (A + B)) ^ 2 / (f * (1 - f))) := by
  field_simp
  ring

end SampleAllocationForExtrapolatingOxideBreakdown
